import Mathlib

/-!
# Grading a film's absorption for uniform deposited energy

A film is lit from above at normal incidence. There is no reflection or scattering, the absorption coefficient stays fixed during exposure, and energy is deposited where it is absorbed. The energy deposited per volume is then minus the depth derivative of the energy per area passing a given depth, and equals the local absorption coefficient times that energy per area.

Here z is the depth below the top surface, k is the absorption coefficient at the top surface, and F is the incident energy per area, a constant. Derivatives are with respect to z.

Uniform deposition kF requires the energy per area F(1 − kz) and the absorption coefficient k/(1 − kz), in a film thinner than 1/k. Wrongly assuming exponential decay gives instead the coefficient k·exp(kz), which actually deposits kF·exp(1 + kz − exp(kz)) per volume.
-/

open Real

namespace GradingAFilmSAbsorptionFor

/-- For positive k, z and F with 1 − kz ≠ 0, minus the depth derivative of the energy per area F(1 − kz) equals the graded absorption coefficient k/(1 − kz) times that energy per area. -/
theorem linear_energy_profile_satisfies_absorption_balance (k z F : ℝ) (hk : 0 < k) (hz : 0 < z) (hF : 0 < F) (hne : 1 - k * z ≠ 0) :
    -deriv (fun z ↦ F * (1 - k * z)) z = k / (1 - k * z) * F * (1 - k * z) := by
  have hder : HasDerivAt (fun z ↦ F * (1 - k * z)) _ z :=
    (((hasDerivAt_id' _).const_mul k).const_sub 1).const_mul F
  rw [hder.deriv]
  field_simp

/-- For positive k and z, the exponent 1 + kz − exp(kz) in the energy deposited by the exponentially graded film has depth derivative k(1 − exp(kz)). -/
theorem slope_of_deposition_exponent_for_exponential_grading (k z : ℝ) (hk : 0 < k) (hz : 0 < z) :
    deriv (fun z ↦ 1 + k * z - exp (k * z)) z = k * (1 - exp (k * z)) := by
  have hder : HasDerivAt (fun z ↦ 1 + k * z - exp (k * z)) _ z :=
    (((hasDerivAt_id' _).const_mul k).const_add 1).fun_sub ((hasDerivAt_id' _).const_mul k).exp
  rw [hder.deriv]
  ring

end GradingAFilmSAbsorptionFor
